import Mathlib

/-!
# Mode phases and image phases in a multimode waveguide

A scalar light field travels forward, paraxially, in a guide of width Wd and vanishes at the walls. Its wavenumber is k = 2πn/λ, with uniform effective index n and vacuum wavelength λ. Mode m has propagation constant βₘ = k − m²π²/(2k·Wd²), so its envelope gains the phase (mπ/Wd)²z/(2k) over a distance z. The beat length is Lπ = π/(β₁ − β₂). At z = 3Lπ/Nn the field is a sum of Nn shifted copies of the input's odd periodic extension. Copy q has a weight equal to the average of exp[iπ(m² − m·Nn + 2mq)/Nn] over m = 0, …, Nn − 1, and phase φ(q) = πq(Nn − q)/Nn relative to copy 0. In the last two theorems m is a summation index. The theorems treat m, Nn and q as real numbers, with k, Wd, m and Nn positive.
-/

open Real

namespace ModePhasesAndImagePhasesIn

/-- The beat length π/(β₁ − β₂) of the two lowest modes, with the paraxial propagation constants, equals 2k·Wd²/(3π). -/
theorem beat_length_of_two_lowest_modes (k Wd : ℝ) (hk : 0 < k) (hWd : 0 < Wd)
    (hne : k - π ^ 2 / (2 * k * Wd ^ 2) - (k - 4 * π ^ 2 / (2 * k * Wd ^ 2)) ≠ 0) :
    π / (k - π ^ 2 / (2 * k * Wd ^ 2) - (k - 4 * π ^ 2 / (2 * k * Wd ^ 2))) = 2 * k * Wd ^ 2 / (3 * π) := by
  grind

/-- At the distance z = 3Lπ/Nn, with Lπ = 2k·Wd²/(3π), the envelope phase (mπ/Wd)²z/(2k) of mode m equals πm²/Nn. -/
theorem mode_phase_at_imaging_length (k Wd m Nn : ℝ) (hk : 0 < k) (hWd : 0 < Wd) (hm : 0 < m) (hNn : 0 < Nn) :
    (m * π / Wd) ^ 2 * (3 * (2 * k * Wd ^ 2 / (3 * π)) / Nn) / (2 * k) = π * m ^ 2 / Nn := by
  field_simp

/-- The expression m² − m·Nn + 2mq in the exponent of the weight of copy q equals q(Nn − q) − p(Nn − p), where p = m + q. -/
theorem complete_square_in_weight_exponent (m Nn q : ℝ) (hm : 0 < m) (hNn : 0 < Nn) :
    m ^ 2 - m * Nn + 2 * m * q = q * (Nn - q) - (m + q) * (Nn - m - q) := by
  ring

/-- Raising the index of the phase φ(m) = πm(Nn − m)/Nn by Nn lowers the phase by 2πm: φ(m + Nn) = φ(m) − 2πm. -/
theorem image_phase_under_index_shift (m Nn : ℝ) (hm : 0 < m) (hNn : 0 < Nn) :
    π * (m + Nn) * (Nn - (m + Nn)) / Nn = π * m * (Nn - m) / Nn - 2 * π * m := by
  field_simp
  ring

end ModePhasesAndImagePhasesIn
